import Mathlib

/-!
# Spin-orbit splitting of a one-electron doublet: interval rule and centre of gravity

To order 1/c², an electron in a subshell nl (l ≥ 1) of a central potential has energy Ē + ζ l·s. Here ζ > 0 is the spin-orbit constant, and Ē is the nonrelativistic energy plus the spin-independent relativistic shift w. Angular momenta are in units of ħ.

The variables l and n are the orbital and principal quantum numbers, treated as positive reals; en is ζ and t is Ē. The eigenvalues of l·s are taken as [j(j+1) − l(l+1) − 3/4]/2: lamP for j = l+1/2 and lamM for j = l−1/2.

For a Coulomb potential with charge number Z, the formulas ζ = 1/[2n³l(l+1/2)(l+1)] and w = −[n/(l+1/2) − 3/4]/(2n⁴) are taken as given, in units of Z⁴α²E_H, where α is the fine-structure constant and E_H the Hartree energy.
-/

open Real

namespace SpinOrbitSplittingOfAOne

/-- For j = l + 1/2, the eigenvalue of l·s equals l/2. -/
theorem l_dot_s_upper_level (l lamP : ℝ) (hl : 0 < l)
    (elamP : lamP = ((l + 1 / 2) * (l + 3 / 2) - l * (l + 1) - 3 / 4) / 2) :
    lamP = l / 2 := by
  subst elamP
  ring

/-- For j = l − 1/2, the eigenvalue of l·s equals −(l + 1)/2. -/
theorem l_dot_s_lower_level (l lamM : ℝ) (hl : 0 < l)
    (elamM : lamM = ((l - 1 / 2) * (l + 1 / 2) - l * (l + 1) - 3 / 4) / 2) :
    lamM = (-(l + 1)) / 2 := by
  subst elamM
  ring

/-- The two eigenvalues of l·s differ by l + 1/2. This is the interval between the two levels in units of ζ. -/
theorem lande_interval_rule (l lamM lamP : ℝ) (hl : 0 < l)
    (elamM : lamM = ((l - 1 / 2) * (l + 1 / 2) - l * (l + 1) - 3 / 4) / 2)
    (elamP : lamP = ((l + 1 / 2) * (l + 3 / 2) - l * (l + 1) - 3 / 4) / 2) :
    lamP - lamM = l + 1 / 2 := by
  subst elamP elamM
  ring

/-- Weighted with the multiplicities 2j + 1, namely 2l + 2 for the upper level and 2l for the lower, the two eigenvalues of l·s are equal and opposite. -/
theorem weighted_spin_orbit_shifts_cancel (l lamM lamP : ℝ) (hl : 0 < l)
    (elamM : lamM = ((l - 1 / 2) * (l + 1 / 2) - l * (l + 1) - 3 / 4) / 2)
    (elamP : lamP = ((l + 1 / 2) * (l + 3 / 2) - l * (l + 1) - 3 / 4) / 2) :
    (2 * l + 2) * lamP = (-2) * l * lamM := by
  subst elamP elamM
  ring

/-- The mean of the level energies Ē + ζ·lamP and Ē + ζ·lamM, with the respective weights l + 1 and l, equals Ē. -/
theorem centre_of_gravity_eq_unsplit_energy (en l t lamM lamP : ℝ) (hen : 0 < en) (hl : 0 < l)
    (elamM : lamM = ((l - 1 / 2) * (l + 1 / 2) - l * (l + 1) - 3 / 4) / 2)
    (elamP : lamP = ((l + 1 / 2) * (l + 3 / 2) - l * (l + 1) - 3 / 4) / 2) :
    ((l + 1) * (t + en * lamP) + l * (t + en * lamM)) / (2 * l + 1) = t := by
  subst elamP elamM
  field_simp
  ring

/-- At l = 1, the Coulomb formula for ζ reduces to 1/(6n³), in units of Z⁴α²E_H. -/
theorem coulomb_spin_orbit_constant_p_electron (n : ℝ) (hn : 0 < n) :
    1 / (2 * n ^ 3 * 1 * (1 + 1 / 2) * (1 + 1)) = 1 / (6 * n ^ 3) := by
  ring

/-- At l = 1, the Coulomb formulas for the spin-independent shift and the spin-orbit constant give the ratio w/ζ = −(2 − 9/(4n)). -/
theorem coulomb_shift_to_spin_orbit_ratio_p_electron (n : ℝ) (hn : 0 < n) :
    (-(n / (1 + 1 / 2) - 3 / 4)) / (2 * n ^ 4) / (1 / (2 * n ^ 3 * 1 * (1 + 1 / 2) * (1 + 1))) = -(2 - 9 / (4 * n)) := by
  field_simp
  ring

end SpinOrbitSplittingOfAOne
